import Mathlib

/-!
# Ion and atom heating of a nanoparticle from its temperature statistics

A nanoparticle in a plasma is heated by sudden temperature jumps from ions and atoms, which arrive independently at random with constant rates, and it cools exponentially towards the gas temperature. Gas molecules strike it in free-molecular flow; gs is their ratio of heat capacities minus 1. Per cooling time (the decay time of the exponential) there are on average n1 ion events and n2 atom events, which raise the temperature by d1 and d2 each. The excess of the particle temperature over the gas temperature has mean k1, variance k2 and third central moment k3; r2 and r3 are the means of its square and cube. Where the ion jump is inferred from a temperature record, w is the mean excess, y its standard deviation, v its skewness and q the atom jump. Bsy stands for 2y² − qw, and Dsy is the inferred ion jump.
-/

open Real

namespace IonAndAtomHeatingOfA

/-- A molecule that strikes the surface carries on average 2 kT of translational and (1/gs − 3/2) kT of internal energy, where T is the gas temperature. The sum is (gs + 2)/(2·gs) in units of kT. -/
theorem mean_energy_of_striking_molecule (gs : ℝ) (hgs : 0 < gs) :
    2 + 1 / gs - 3 / 2 = (gs + 2) / (2 * gs) := by
  field_simp
  ring

/-- Over one cooling time, cooling takes as much from the mean square of the excess temperature, 2·r2, as the ion and atom jumps add to it. -/
theorem mean_square_excess_balance (n1 n2 d1 d2 k1 k2 r2 : ℝ) (hn1 : 0 < n1) (hn2 : 0 < n2) (hd1 : 0 < d1) (hd2 : 0 < d2)
    (ek1 : k1 = n1 * d1 + n2 * d2) (ek2 : k2 = (n1 * d1 ^ 2 + n2 * d2 ^ 2) / 2)
    (er2 : r2 = k2 + k1 ^ 2) :
    2 * r2 = n1 * (2 * d1 * k1 + d1 ^ 2) + n2 * (2 * d2 * k1 + d2 ^ 2) := by
  subst er2 ek2 ek1
  ring

/-- Over one cooling time, cooling takes as much from the mean cube of the excess temperature, 3·r3, as the ion and atom jumps add to it. -/
theorem mean_cube_excess_balance (n1 n2 d1 d2 k1 k2 r2 k3 r3 : ℝ) (hn1 : 0 < n1) (hn2 : 0 < n2) (hd1 : 0 < d1)
    (hd2 : 0 < d2) (ek1 : k1 = n1 * d1 + n2 * d2)
    (ek2 : k2 = (n1 * d1 ^ 2 + n2 * d2 ^ 2) / 2) (er2 : r2 = k2 + k1 ^ 2)
    (ek3 : k3 = (n1 * d1 ^ 3 + n2 * d2 ^ 3) / 3) (er3 : r3 = k3 + 3 * k1 * k2 + k1 ^ 3) :
    3 * r3 = n1 * (3 * d1 * r2 + 3 * d1 ^ 2 * k1 + d1 ^ 3) + n2 * (3 * d2 * r2 + 3 * d2 ^ 2 * k1 + d2 ^ 3) := by
  subst er3 ek3 er2 ek2 ek1
  ring

/-- The ion jump d1 is the factor between two combinations of moments in which the atom terms cancel: 3·k3 − 2·d2·k2 is d1 times 2·k2 − d2·k1. -/
theorem ion_jump_from_moments (n1 n2 d1 d2 k1 k2 k3 : ℝ) (hn1 : 0 < n1) (hn2 : 0 < n2) (hd1 : 0 < d1) (hd2 : 0 < d2)
    (ek1 : k1 = n1 * d1 + n2 * d2) (ek2 : k2 = (n1 * d1 ^ 2 + n2 * d2 ^ 2) / 2)
    (ek3 : k3 = (n1 * d1 ^ 3 + n2 * d2 ^ 3) / 3) :
    3 * k3 - d2 * 2 * k2 = d1 * (2 * k2 - d2 * k1) := by
  subst ek3 ek2 ek1
  ring

/-- The derivative of the inferred ion jump with respect to the skewness v is 3y³/Bsy, at fixed mean, standard deviation and atom jump. -/
theorem deriv_ion_jump_wrt_skewness (w y v q Bsy : ℝ) (hw : 0 < w) (hy : 0 < y) (hv : 0 < v) (hq : 0 < q)
    (hne : 2 * y ^ 2 - q * w ≠ 0) (hne1 : Bsy ≠ 0) (eBsy : Bsy = 2 * y ^ 2 - q * w) :
    deriv (fun v ↦ (3 * v * y ^ 3 - 2 * q * y ^ 2) / (2 * y ^ 2 - q * w)) v = 3 * y ^ 3 / Bsy := by
  subst eBsy
  have hder : HasDerivAt (fun v ↦ (3 * v * y ^ 3 - 2 * q * y ^ 2) / (2 * y ^ 2 - q * w)) _ v :=
    ((((hasDerivAt_id' _).const_mul 3).mul_const (y ^ 3)).sub_const (2 * q * y ^ 2)).div_const (2 * y ^ 2 - q * w)
  rw [hder.deriv]
  ring

/-- The derivative of the inferred ion jump with respect to the mean excess w is q·Dsy/Bsy, at fixed standard deviation, skewness and atom jump. -/
theorem deriv_ion_jump_wrt_mean_excess (w y v q Bsy Dsy : ℝ) (hw : 0 < w) (hy : 0 < y) (hv : 0 < v) (hq : 0 < q) (hne : Bsy ≠ 0)
    (hne1 : 2 * y ^ 2 - q * w ≠ 0) (eBsy : Bsy = 2 * y ^ 2 - q * w)
    (eDsy : Dsy = (3 * v * y ^ 3 - 2 * q * y ^ 2) / Bsy) :
    deriv (fun w ↦ (3 * v * y ^ 3 - 2 * q * y ^ 2) / (2 * y ^ 2 - q * w)) w = q * Dsy / Bsy := by
  subst eDsy eBsy
  have hder : HasDerivAt (fun w ↦ (3 * v * y ^ 3 - 2 * q * y ^ 2) / (2 * y ^ 2 - q * w)) _ w :=
    (hasDerivAt_const _ (3 * v * y ^ 3 - 2 * q * y ^ 2)).fun_div (((hasDerivAt_id' _).const_mul q).const_sub (2 * y ^ 2)) hne1
  rw [hder.deriv]
  field_simp
  ring

end IonAndAtomHeatingOfA
